import Mathlib

/-!
# Electron number and electrochemical potential in a pinned photodiode

The storage well of a pinned photodiode exchanges electrons with a reservoir at electrochemical potential E_F and temperature T.

In the first theorem the well holds zero, one or two electrons, and its potential is fixed. Here f is E_F/kT, z1 and z2 are the canonical partition functions for one and two electrons (the empty well has 1), Xi is the grand partition function, and mean1 and mean2 are the means of the electron number and of its square.

In the second theorem the mean electron number nn is proportional to exp((E_F − U₀)/kT), and the band-edge energy U₀ rises linearly with nn. Here th is kT, and 1/cg is the rise of U₀ per added electron. Up to a constant, E_F is then th · log nn + nn/cg.
-/

open Real

namespace ElectronNumberAndElectrochemicalPotentialIn

/-- For a well with at most two electrons, the derivative of the mean electron number with respect to E_F/kT equals the variance of the electron number. -/
theorem deriv_mean_number_eq_variance (f z1 z2 Xi mean1 mean2 : ℝ) (hz1 : 0 < z1) (hz2 : 0 < z2)
    (eXi : Xi = 1 + z1 * exp f + z2 * exp (2 * f))
    (emean1 : mean1 = (z1 * exp f + 2 * z2 * exp (2 * f)) / Xi)
    (emean2 : mean2 = (z1 * exp f + 4 * z2 * exp (2 * f)) / Xi) :
    deriv (fun f ↦ (z1 * exp f + 2 * z2 * exp (2 * f)) / (1 + z1 * exp f + z2 * exp (2 * f))) f = mean2 - mean1 ^ 2 := by
  subst emean2 emean1 eXi
  have hder : HasDerivAt (fun f ↦ (z1 * exp f + 2 * z2 * exp (2 * f)) / (1 + z1 * exp f + z2 * exp (2 * f))) _ f :=
    (((hasDerivAt_id' _).exp.const_mul z1).fun_add (((hasDerivAt_id' _).const_mul 2).exp.const_mul (2 * z2))).fun_div ((((hasDerivAt_id' _).exp.const_mul z1).const_add 1).fun_add (((hasDerivAt_id' _).const_mul 2).exp.const_mul z2)) (by positivity)
  rw [hder.deriv]
  field_simp
  ring

/-- The derivative of the electrochemical potential with respect to the mean electron number is the sum of a thermal term, kT divided by that number, and the rise of the band edge per added electron. -/
theorem deriv_electrochemical_potential_eq_thermal_add_band_edge (th cg nn : ℝ) (hth : 0 < th) (hcg : 0 < cg) (hnn : 0 < nn) :
    deriv (fun nn ↦ th * log nn + nn / cg) nn = th / nn + 1 / cg := by
  have hder : HasDerivAt (fun nn ↦ th * log nn + nn / cg) _ nn :=
    (((hasDerivAt_id' _).log (by positivity)).const_mul th).fun_add ((hasDerivAt_id' _).div_const cg)
  rw [hder.deriv]
  ring

end ElectronNumberAndElectrochemicalPotentialIn
